import Mathlib

/-!
# Steps toward the three-body logarithm in a dilute multicomponent Fermi gas

A dilute multicomponent Fermi gas at zero temperature has Fermi wavenumber kF and zero-range pair interactions with scattering length a (units ħ=m=1). Triples of different components contribute an a⁴ logarithm to its energy.

In momentum space, g2 = 4πa is the pair coupling, k a pair's relative momentum, and −kap² its energy in its centre-of-mass frame.

In position space, x1, x2, x3 are three particles' coordinates along one axis. Their hyperradius is Rh. A pair's separation is r=Rh·cosθ, and y=Rh·sinθ is 2/√3 times the third particle's distance from that pair's centre. Each pair adds a scattered wave u/(r·y). The fourth-order wave function contains b/Rh⁴, where b=−6γ·ln(kF·R0), γ=64wa⁴/(9√3π²), w=4π−3√3, and the length R0 is set by the three-body interaction. The quantity flux is the integral of this term's radial derivative over the sphere of radius Rh in six dimensions, including the Jacobian 3√3/8.
-/

open Real

namespace StepsTowardTheThreeBodyLogarithm

/-- For positive k and kap, the pair-amplitude integrand 1/(k² + kap²) − 1/k², multiplied by the radial weight k², equals −kap²/(k² + kap²). -/
theorem subtracted_pair_propagator_radial_integrand (k kap : ℝ) (hk : 0 < k) (hkap : 0 < kap) :
    k ^ 2 * (1 / (k ^ 2 + kap ^ 2) - 1 / k ^ 2) = (-kap ^ 2) / (k ^ 2 + kap ^ 2) := by
  field_simp
  ring

/-- For a > 0 and g2 = 4πa, the coefficient 3√3·g2³·a/π² of the logarithm from chains of three pair collisions equals 192√3·π·a⁴. -/
theorem three_collision_log_coefficient_in_scattering_length (a g2 : ℝ) (ha : 0 < a) (eg2 : g2 = 4 * π * a) :
    3 * √3 * g2 ^ 3 * a / π ^ 2 = 192 * √3 * π * a ^ 4 := by
  subst eg2
  field_simp
  ring

/-- Along one axis, the squares of the two relative coordinates x2 − x3 and (2/√3)·(x1 − (x2 + x3)/2) add up to 2/3 of the sum of the three squared pair separations. -/
theorem jacobi_squares_eq_two_thirds_pair_separation_squares (x1 x2 x3 : ℝ) :
    (x2 - x3) ^ 2 + 4 / 3 * (x1 - (x2 + x3) / 2) ^ 2 = 2 / 3 * ((x1 - x2) ^ 2 + (x1 - x3) ^ 2 + (x2 - x3) ^ 2) := by
  ring

/-- For a > 0, the second-order part of u, 8a²θ/(√3·π), takes the value 4a²/√3 at θ = π/2, where the pair touches. -/
theorem second_order_wave_value_at_pair_contact (a : ℝ) (ha : 0 < a) :
    8 * a ^ 2 * (π / 2) / (√3 * π) = 4 * a ^ 2 / √3 := by
  field_simp
  ring

/-- For positive a, Rh, R0 and kF, the derivative of b/Rh⁴ with respect to Rh, multiplied by the sphere area π³·Rh⁵ and the Jacobian 3√3/8, equals 64π·w·a⁴·ln(kF·R0), independently of Rh. -/
theorem fourth_order_flux_eq_three_body_logarithm (a Rh R0 kF flux w : ℝ) (ha : 0 < a) (hRh : 0 < Rh) (hR0 : 0 < R0) (hkF : 0 < kF)
    (eflux : flux = 3 * √3 / 8 * π ^ 3 * Rh ^ 5 * deriv (fun Rh ↦ (-6) * (64 * (4 * π - 3 * √3) * a ^ 4 / (9 * √3 * π ^ 2)) * log (kF * R0) / Rh ^ 4) Rh)
    (ew : w = 4 * π - 3 * √3) :
    flux = 64 * π * w * a ^ 4 * log (kF * R0) := by
  subst ew eflux
  have hder : HasDerivAt (fun Rh ↦ (-6) * (64 * (4 * π - 3 * √3) * a ^ 4 / (9 * √3 * π ^ 2)) * log (kF * R0) / Rh ^ 4) _ Rh :=
    (hasDerivAt_const _ ((-6) * (64 * (4 * π - 3 * √3) * a ^ 4 / (9 * √3 * π ^ 2)) * log (kF * R0))).fun_div ((hasDerivAt_id' _).fun_pow 4) (by positivity)
  rw [hder.deriv]
  field_simp
  ring

end StepsTowardTheThreeBodyLogarithm
